import Mathlib

/-!
# Two algebraic steps for the high-frequency exchange–correlation kernels of the uniform electron gas

The setting is the three-dimensional uniform electron gas of density n at zero temperature, in Hartree atomic units.

A vector potential has a wave vector of magnitude q along z and unit polarisation ê = (sin th, 0, cos th). An electron's momentum p has x and z components px and pz; edp is ê·p and edq is ê·q. The paramagnetic current J and its adjoint shift p by ∓q with amplitude edp ∓ edq/2, changing the kinetic energy K by ∓pz·q + q²/2.

In the second theorem, tt is the kinetic energy per electron in excess of its noninteracting value, and uu is the Coulomb energy per electron. The longitudinal and transverse exchange–correlation kernels, at infinite frequency and then q → 0, are taken as given: n·f_L = 2·tt + 4·uu/15 and n·f_T = 2·tt/3 − 2·uu/15.
-/

open Real

namespace TwoAlgebraicStepsForTheHigh

/-- For q > 0, the kinetic energy changes of the steps p → p + q and p → p − q, weighted by their squared current amplitudes, sum to 2(ê·p)(ê·q)(p·q) + q²(ê·p)² + q²(ê·q)²/4. -/
theorem kinetic_energy_changes_weighted_by_squared_current_amplitudes (q px pz th edp edq : ℝ) (hq : 0 < q) (eedp : edp = px * sin th + pz * cos th)
    (eedq : edq = q * cos th) :
    (edp + edq / 2) ^ 2 * (pz * q + q ^ 2 / 2) + (edp - edq / 2) ^ 2 * ((-pz) * q + q ^ 2 / 2) = 2 * edp * edq * pz * q + q ^ 2 * edp ^ 2 + q ^ 2 * edq ^ 2 / 4 := by
  subst eedq eedp
  ring

/-- For positive excess kinetic energy tt, the given expressions for n·f_L and n·f_T combine to n·f_L − (4/3)·n·f_T = 10·tt/9 + 4·uu/9. -/
theorem longitudinal_minus_four_thirds_transverse_kernel (tt uu : ℝ) (htt : 0 < tt) :
    2 * tt + 4 * uu / 15 - 4 / 3 * (2 * tt / 3 - 2 * uu / 15) = 10 * tt / 9 + 4 * uu / 9 := by
  ring

end TwoAlgebraicStepsForTheHigh
